import Mathlib

/-!
# Second-order energy of the electron gas: prefactor, phase space and antiderivatives

The second-order energy of a spin-unpolarised electron gas (plane waves, free-electron denominators, Hartree units) sums over two particle–hole pairs with opposite momentum transfers of magnitude q. Om is the volume and kf the Fermi wave number, the unit of wave vectors. A hole k lies in the crescent |k| < 1 < |k+q|. With u = k∥ + q/2 (k∥ along the transfer), its pair energy is kf²qu; u′ belongs to the second pair. The direct energy per electron is −3/(16π⁵) ∫d³q I(q)/q⁴, where I(q) integrates 1/[q(u+u′)] over both crescents.

In bounds on I(q) and its exchange counterpart, x and y are u and u′ rescaled to the unit square. In the small-q Hartree–Fock correction to the denominator, they are the cosines of the angles between each hole's wave vector and its transfer. log is the natural logarithm.
-/

open Real

namespace SecondOrderEnergyOfTheElectron

/-- The direct term's factor 2, two Coulomb factors 4π/(Om·kf²) and three sum-to-integral factors Om·kf³/(2π)³, divided by the energy scale kf² and the electron number Om·kf³/(3π²), give 3/(16π⁵), independent of the volume and the Fermi wave number. -/
theorem direct_energy_prefactor_per_electron (Om kf : ℝ) (hOm : 0 < Om) (hkf : 0 < kf) :
    2 * (4 * π / (Om * kf ^ 2)) ^ 2 * (Om * kf ^ 3 / (2 * π) ^ 3) ^ 3 / kf ^ 2 / (Om * kf ^ 3 / (3 * π ^ 2)) = 3 / (16 * π ^ 5) := by
  field_simp
  ring

/-- The difference of π[1 − (u − q/2)²] and π[1 − (u + q/2)²] is 2πqu. For 0 < u < 1 − q/2 these are the areas of the two concentric discs whose difference is the crescent's slice at fixed u. -/
theorem crescent_annular_slice_area (q u : ℝ) (hq : 0 < q) (hu : 0 < u) :
    π * (1 - (u - q / 2) ^ 2) - π * (1 - (u + q / 2) ^ 2) = 2 * π * q * u := by
  ring

/-- The volume 4π/3 of the unit Fermi sphere minus π(4 + q)(2 − q)²/12, which for q < 2 is its overlap with a copy shifted by q, equals the crescent volume πq(1 − q²/12). -/
theorem crescent_volume_as_sphere_minus_overlap (q : ℝ) (hq : 0 < q) :
    4 * π / 3 - π * (4 + q) * (2 - q) ^ 2 / 12 = π * q * (1 - q ^ 2 / 12) := by
  ring

/-- For positive x and y, the derivative of xy − x² log(x + y) with respect to y is xy/(x + y), the integrand in the bounds on the direct pair integral I(q). -/
theorem antiderivative_of_direct_bound_integrand (x y : ℝ) (hx : 0 < x) (hy : 0 < y) :
    deriv (fun y ↦ x * y - x ^ 2 * log (x + y)) y = x * y / (x + y) := by
  have hder : HasDerivAt (fun y ↦ x * y - x ^ 2 * log (x + y)) _ y :=
    ((hasDerivAt_id' _).const_mul x).fun_sub ((((hasDerivAt_id' _).const_add x).log (by positivity)).const_mul (x ^ 2))
  rw [hder.deriv]
  field_simp
  ring

/-- For positive x and y, the derivative of y²/[2(x + y)²] with respect to y is xy/(x + y)³, the integrand in the upper bound on the exchange pair integral. -/
theorem antiderivative_of_exchange_bound_integrand (x y : ℝ) (hx : 0 < x) (hy : 0 < y) :
    deriv (fun y ↦ y ^ 2 / (2 * (x + y) ^ 2)) y = x * y / (x + y) ^ 3 := by
  have hder : HasDerivAt (fun y ↦ y ^ 2 / (2 * (x + y) ^ 2)) _ y :=
    ((hasDerivAt_id' _).fun_pow 2).fun_div ((((hasDerivAt_id' _).const_add x).fun_pow 2).const_mul 2) (by positivity)
  rw [hder.deriv]
  field_simp
  ring

/-- For positive x and y, the derivative of log(x + y) + x/(x + y) with respect to y is y/(x + y)². This is the y-dependent factor of the integrand x²y log(x)/(x + y)² in the mean Hartree–Fock correction to the denominator. -/
theorem antiderivative_for_mean_hartree_fock_correction (x y : ℝ) (hx : 0 < x) (hy : 0 < y) :
    deriv (fun y ↦ log (x + y) + x / (x + y)) y = y / (x + y) ^ 2 := by
  have hder : HasDerivAt (fun y ↦ log (x + y) + x / (x + y)) _ y :=
    (((hasDerivAt_id' _).const_add x).log (by positivity)).fun_add ((hasDerivAt_const _ x).fun_div ((hasDerivAt_id' _).const_add x) (by positivity))
  rw [hder.deriv]
  field_simp
  ring

end SecondOrderEnergyOfTheElectron
